import Mathlib

/-!
# Anti-Bragg X-ray amplitude of a partly grown film

A flat, semi-infinite crystal carries a partly grown film of its own material. X-rays scatter once, coherently and specularly, from identical, equally spaced layers, and the film has no overhangs. At the anti-Bragg point adjacent layers scatter in opposite phase, and the substrate scatters like half a layer. The amplitude divided by that of the flat crystal is then 1 − 2·t1 + 2·t2 − 2·t3 + …, and its square is the intensity ratio. The theorems are algebraic rearrangements of this sum, which is taken as given.

The symbols t1, t2, t3, t4 are the coverages (occupied fractions of sites) of film layers 1 to 4, counted upward from the substrate. The exposed fraction of a layer is its coverage minus that of the layer above. X is the total deposit in monolayers of a two-layer film, whose first layer thus has coverage X − t2.
-/

open Real

namespace AntiBraggXRayAmplitudeOf

/-- For a film of four layers with positive coverages, the anti-Bragg amplitude 1 − 2·t1 + 2·t2 − 2·t3 + 2·t4 equals 1 minus twice the total exposed fraction of the odd layers, (t1 − t2) + (t3 − t4). -/
theorem four_layer_amplitude_eq_one_sub_twice_odd_exposed_fraction (t1 t2 t3 t4 : ℝ) (ht1 : 0 < t1) (ht2 : 0 < t2) (ht3 : 0 < t3) (ht4 : 0 < t4) :
    1 - 2 * t1 + 2 * t2 - 2 * t3 + 2 * t4 = 1 - 2 * (t1 - t2 + (t3 - t4)) := by
  ring

/-- For a two-layer film with positive total deposit X and positive second-layer coverage t2, the anti-Bragg amplitude 1 − 2·(X − t2) + 2·t2 equals 1 − 2·X + 4·t2. -/
theorem two_layer_amplitude_in_terms_of_total_deposit (X t2 : ℝ) (hX : 0 < X) (ht2 : 0 < t2) :
    1 - 2 * (X - t2) + 2 * t2 = 1 - 2 * X + 4 * t2 := by
  ring

end AntiBraggXRayAmplitudeOf
